import Mathlib

/-!
# Mobility exponent and charge partition in a saturated transistor

In the gradual-channel model of an n-channel amorphous silicon transistor, the mobility is proportional to the power g of the local overdrive (gate voltage minus threshold voltage minus channel potential). The symbol p stands for g + 2.

q0 is the total channel capacitance at zero drain voltage. qs and qd are the source and drain capacitances in saturation, that is, the derivatives with respect to gate voltage of the magnitudes of the channel charge assigned to source and drain. The charge is divided with weights linear in position along the channel.

Two results of the model are taken as premises: p = (qs + qd)/(q0 − qs − qd), and the drain's fraction of the saturation charge is p/(2p + 1).
-/

open Real

namespace MobilityExponentAndChargePartitionIn

/-- The derivative of (qs + qd)/(q0 − qs − qd), the expression for p, with respect to the source capacitance qs is q0/(q0 − qs − qd)². -/
theorem deriv_exponent_wrt_source_capacitance (q0 qs qd : ℝ) (hq0 : 0 < q0) (hqs : 0 < qs) (hqd : 0 < qd) (hne : q0 - qs - qd ≠ 0)
    (hne1 : (q0 - qs - qd) ^ 2 ≠ 0) :
    deriv (fun qs ↦ (qs + qd) / (q0 - qs - qd)) qs = q0 / (q0 - qs - qd) ^ 2 := by
  have hder : HasDerivAt (fun qs ↦ (qs + qd) / (q0 - qs - qd)) _ qs :=
    ((hasDerivAt_id' _).add_const qd).fun_div (((hasDerivAt_id' _).const_sub q0).sub_const qd) hne
  rw [hder.deriv]
  ring

/-- The derivative of (qs + qd)/(q0 − qs − qd), the expression for p, with respect to the total channel capacitance q0 is −(qs + qd)/(q0 − qs − qd)². -/
theorem deriv_exponent_wrt_total_capacitance (q0 qs qd : ℝ) (hq0 : 0 < q0) (hqs : 0 < qs) (hqd : 0 < qd) (hne : q0 - qs - qd ≠ 0)
    (hne1 : (q0 - qs - qd) ^ 2 ≠ 0) :
    deriv (fun q0 ↦ (qs + qd) / (q0 - qs - qd)) q0 = (-(qs + qd)) / (q0 - qs - qd) ^ 2 := by
  have hder : HasDerivAt (fun q0 ↦ (qs + qd) / (q0 - qs - qd)) _ q0 :=
    (hasDerivAt_const _ (qs + qd)).fun_div (((hasDerivAt_id' _).sub_const qs).sub_const qd) hne
  rw [hder.deriv]
  ring

/-- The derivative of the drain fraction p/(2p + 1) with respect to p is 1/(2p + 1)². -/
theorem deriv_drain_fraction_wrt_exponent (p : ℝ) (hp : 0 < p) :
    deriv (fun p ↦ p / (2 * p + 1)) p = 1 / (2 * p + 1) ^ 2 := by
  have hder : HasDerivAt (fun p ↦ p / (2 * p + 1)) _ p :=
    (hasDerivAt_id' _).fun_div (((hasDerivAt_id' _).const_mul 2).add_const 1) (by positivity)
  rw [hder.deriv]
  ring

/-- The drain fraction p/(2p + 1) differs from its constant-mobility value 2/5 by g/(5(2g + 5)), where the mobility exponent g is written as p − 2. -/
theorem drain_fraction_sub_two_fifths (p : ℝ) (hp : 0 < p) (hne : 5 * (2 * (p - 2) + 5) ≠ 0) :
    p / (2 * p + 1) - 2 / 5 = (p - 2) / (5 * (2 * (p - 2) + 5)) := by
  grind

end MobilityExponentAndChargePartitionIn
